import Mathlib

/-!
# Oxygen-pressure exponents of electrons and oxygen vacancies in yttrium-doped ZrO₂

A model ZrO₂ crystal is in equilibrium with ideal oxygen gas at fixed temperature and pressure P, measured in units of the standard pressure. Yttrium acceptors (relative charge −e) have fixed density a. Oxygen vacancies (relative charge +2e, density v) and conduction electrons (density x) form ideal dilute solutions; holes, other defects and vacancy–yttrium pairs are neglected. The reaction O(lattice) ⇌ V_O²⁺ + 2e⁻ + ½O₂ gives v·x²·√P = k, where k is the equilibrium constant, and neutrality gives 2v = x + a. The theorems take the resulting expressions v = (x + a)/2 and ln P = 2·log(2k/(x²(x + a))) as functions of x, with log the natural logarithm and x, a, k positive. The pressure exponents are s_n = d ln x/d ln P for electrons and s_v = d ln v/d ln P for vacancies, at fixed a and k.
-/

open Real

namespace OxygenPressureExponentsOfElectronsAnd

/-- The electron exponent s_n, written as 1/(x · d ln P/dx) with the denominator assumed nonzero, equals −(x + a)/(6x + 4a). -/
theorem electron_pressure_exponent (x a k : ℝ) (hx : 0 < x) (ha : 0 < a) (hk : 0 < k)
    (hne : x * deriv (fun x ↦ 2 * log (2 * k / (x ^ 2 * (x + a)))) x ≠ 0) :
    1 / (x * deriv (fun x ↦ 2 * log (2 * k / (x ^ 2 * (x + a)))) x) = (-(x + a)) / (6 * x + 4 * a) := by
  have hder : HasDerivAt (fun x ↦ 2 * log (2 * k / (x ^ 2 * (x + a)))) _ x :=
    (((hasDerivAt_const _ (2 * k)).fun_div (((hasDerivAt_id' _).fun_pow 2).fun_mul ((hasDerivAt_id' _).add_const a)) (by positivity)).log (by positivity)).const_mul 2
  rw [hder.deriv]
  field_simp
  ring

/-- The vacancy exponent s_v, written as (d ln v/dx)/(d ln P/dx) with the denominator assumed nonzero, equals −x/(6x + 4a). -/
theorem vacancy_pressure_exponent (x a k : ℝ) (hx : 0 < x) (ha : 0 < a) (hk : 0 < k)
    (hne : deriv (fun x ↦ 2 * log (2 * k / (x ^ 2 * (x + a)))) x ≠ 0) :
    deriv (fun x ↦ log ((x + a) / 2)) x / deriv (fun x ↦ 2 * log (2 * k / (x ^ 2 * (x + a)))) x = (-x) / (6 * x + 4 * a) := by
  have hder1 : HasDerivAt (fun x ↦ log ((x + a) / 2)) _ x :=
    (((hasDerivAt_id' _).add_const a).div_const 2).log (by positivity)
  have hder2 : HasDerivAt (fun x ↦ 2 * log (2 * k / (x ^ 2 * (x + a)))) _ x :=
    (((hasDerivAt_const _ (2 * k)).fun_div (((hasDerivAt_id' _).fun_pow 2).fun_mul ((hasDerivAt_id' _).add_const a)) (by positivity)).log (by positivity)).const_mul 2
  rw [hder1.deriv, hder2.deriv]
  field_simp
  ring

/-- When the electron density equals the yttrium density, the expression for the electron exponent s_n takes the value −1/5. -/
theorem electron_exponent_at_equal_electron_and_yttrium_density (a : ℝ) (ha : 0 < a) :
    (-(a + a)) / (6 * a + 4 * a) = (-1) / 5 := by
  field_simp
  ring

/-- When the electron density equals the yttrium density, the expression for the vacancy exponent s_v takes the value −1/10. -/
theorem vacancy_exponent_at_equal_electron_and_yttrium_density (a : ℝ) (ha : 0 < a) :
    (-a) / (6 * a + 4 * a) = (-1) / 10 := by
  field_simp
  ring

/-- At fixed yttrium density a, the derivative of the electron exponent s_n = −(x + a)/(6x + 4a) with respect to the electron density x is 2a/(6x + 4a)². -/
theorem derivative_of_electron_exponent_wrt_electron_density (x a : ℝ) (hx : 0 < x) (ha : 0 < a) :
    deriv (fun x ↦ (-(x + a)) / (6 * x + 4 * a)) x = 2 * a / (6 * x + 4 * a) ^ 2 := by
  have hder : HasDerivAt (fun x ↦ (-(x + a)) / (6 * x + 4 * a)) _ x :=
    ((hasDerivAt_id' _).add_const a).fun_neg.fun_div (((hasDerivAt_id' _).const_mul 6).add_const (4 * a)) (by positivity)
  rw [hder.deriv]
  ring

end OxygenPressureExponentsOfElectronsAnd
